import Mathlib

/-!
# Counting symmetry-fixed shell quartets for the petite list

A finite point group permutes the basis shells of a molecule. A quartet is an unordered pair of unordered shell pairs, repetition allowed. For a totally symmetric density, the closed-shell Fock matrix can be built from one quartet per orbit (the petite list). By Burnside's lemma, the number of orbits is the group average of the number of fixed quartets.

Here nn is the number of shells; f1, f2 and f4 are the numbers of shells fixed by an operation R, by R² and by R⁴; Phi is the number of quartets fixed by R. There are M = nn(nn + 1)/2 pairs and N_tot = M(M + 1)/2 quartets. The remainders are ee = 8·Phi − f1⁴ and dd = 8·N_tot − nn⁴. The counting arguments are taken as given; the theorems are algebraic identities for positive real values of these symbols.
-/

open Real

namespace CountingSymmetryFixedShellQuartetsFor

/-- The f1(f1 + 1)/2 shell pairs with both members fixed by R and the (f2 − f1)/2 pairs whose members R exchanges add up to (f1² + f2)/2. -/
theorem fixed_shell_pair_counts_sum (f1 f2 : ℝ) (hf1 : 0 < f1) (hf2 : 0 < f2) :
    f1 * (f1 + 1) / 2 + (f2 - f1) / 2 = (f1 ^ 2 + f2) / 2 := by
  ring

/-- With the fixed-pair counts p(R) = (f1² + f2)/2 and p(R²) = (f2² + f4)/2, the expression [p(R)² + p(R²)]/2 equals Phi = (f1⁴ + 2·f1²·f2 + 3·f2² + 2·f4)/8. -/
theorem fixed_quartet_count_from_fixed_pair_counts (f1 f2 f4 Phi : ℝ) (hf1 : 0 < f1) (hf2 : 0 < f2) (hf4 : 0 < f4)
    (ePhi : Phi = (f1 ^ 4 + 2 * f1 ^ 2 * f2 + 3 * f2 ^ 2 + 2 * f4) / 8) :
    (((f1 ^ 2 + f2) / 2) ^ 2 + (f2 ^ 2 + f4) / 2) / 2 = Phi := by
  subst ePhi
  ring

/-- For f1 = f2 = f4 = nn, as for the identity operation, the formula for the number of fixed quartets gives the total M(M + 1)/2, where M = nn(nn + 1)/2. -/
theorem fixed_quartet_count_at_identity_eq_total (nn : ℝ) (hnn : 0 < nn) :
    (nn ^ 4 + 2 * nn ^ 2 * nn + 3 * nn ^ 2 + 2 * nn) / 8 = nn * (nn + 1) / 2 * (nn * (nn + 1) / 2 + 1) / 2 := by
  ring

/-- Eight times the total number of quartets equals nn⁴ + 2·nn³ + 3·nn² + 2·nn. -/
theorem eight_times_total_quartet_count_expansion (nn : ℝ) (hnn : 0 < nn) :
    8 * (nn * (nn + 1) / 2) * (nn * (nn + 1) / 2 + 1) / 2 = nn ^ 4 + 2 * nn ^ 3 + 3 * nn ^ 2 + 2 * nn := by
  ring

/-- The fraction of fixed quartets, written as (f1⁴ + ee)/(nn⁴ + dd), minus the fourth power of the fraction f1/nn of fixed shells equals (ee − (f1/nn)⁴·dd)/(nn⁴ + dd). -/
theorem fixed_quartet_fraction_minus_fourth_power_of_shell_fraction (f1 nn ee dd : ℝ) (hf1 : 0 < f1) (hnn : 0 < nn) (hee : 0 < ee) (hdd : 0 < dd) :
    (f1 ^ 4 + ee) / (nn ^ 4 + dd) - (f1 / nn) ^ 4 = (ee - (f1 / nn) ^ 4 * dd) / (nn ^ 4 + dd) := by
  field_simp
  ring

end CountingSymmetryFixedShellQuartetsFor
